import Mathlib

/-!
# Cure of a thermoset adhesive at constant temperature

A thermoset adhesive layer between a device wafer and a carrier cures at constant temperature. Its conversion a is the fraction of reactive groups that have reacted. The cure rate, the derivative of a with respect to time s, is modelled as (p + q·a)·(1 − a). Here p is the rate constant of the first-order path and q that of the autocatalytic path, both constant during the hold. The time s is counted from the start of the hold. For a layer that starts unreacted and cures by the first-order path alone (q = 0), the conversion at time s is 1 − exp(−p·s).
-/

open Real

namespace CureOfAThermosetAdhesiveAt

/-- The reciprocal of the cure rate (p + q·a)·(1 − a) splits into partial fractions: it is the sum of q/(p + q·a) and 1/(1 − a), divided by p + q. -/
theorem reciprocal_cure_rate_partial_fractions (p q a : ℝ) (hp : 0 < p) (hq : 0 < q) (ha : 0 < a) (hne : (p + q * a) * (1 - a) ≠ 0)
    (hne1 : 1 - a ≠ 0) :
    1 / ((p + q * a) * (1 - a)) = (q / (p + q * a) + 1 / (1 - a)) / (p + q) := by
  field_simp
  ring

/-- The conversion 1 − exp(−p·s) satisfies the first-order rate law: its time derivative is p times the unreacted fraction. -/
theorem first_order_conversion_satisfies_rate_law (p s : ℝ) (hp : 0 < p) (hs : 0 < s) :
    deriv (fun s ↦ 1 - exp ((-p) * s)) s = p * (1 - (1 - exp ((-p) * s))) := by
  have hder : HasDerivAt (fun s ↦ 1 - exp ((-p) * s)) _ s :=
    ((hasDerivAt_id' _).const_mul (-p)).exp.const_sub 1
  rw [hder.deriv]
  ring

end CureOfAThermosetAdhesiveAt
